import Mathlib

/-!
# Sticking and abstraction in the hot-atom model of isotope exchange

Hydrogen atoms strike a surface of equivalent sites, each empty or holding one H or D atom. A mobile hot atom visits sites by independent random draws, at constant coverage, until it sticks or abstracts an adsorbed atom. Per visit, it sticks at an empty site with probability a, abstracts adsorbed H with probability b, and abstracts adsorbed D with probability bD; all three are positive. Where bD does not appear, b applies to both isotopes. The total coverage q is the fraction of sites occupied by either isotope, and y is the fraction occupied by D. The steady total coverage, at which sticking and abstraction balance, is a/(a + b). The probability that a hot atom ends in a given way is the per-visit probability of that ending divided by the per-visit probability of any ending.
-/

open Real

namespace StickingAndAbstractionInTheHot

/-- At positive total coverage q, the per-visit sticking probability a(1 − q) minus the per-visit abstraction probability bq equals −(a + b) times the deviation of q from the steady coverage a/(a + b). -/
theorem sticking_minus_abstraction_proportional_to_coverage_deviation (a b q : ℝ) (ha : 0 < a) (hb : 0 < b) (hq : 0 < q) :
    a * (1 - q) - b * q = (-(a + b)) * (q - a / (a + b)) := by
  field_simp
  ring

/-- At the steady total coverage q = a/(a + b), the probability a(1 − q) + bq that a visit ends in sticking or abstraction equals 2ab/(a + b). -/
theorem ending_probability_per_visit_at_steady_coverage (a b : ℝ) (ha : 0 < a) (hb : 0 < b) :
    a * (1 - a / (a + b)) + b * (a / (a + b)) = 2 * a * b / (a + b) := by
  field_simp
  ring

/-- With the total coverage held at q = a/(a + b), the probability that a hot atom removes deuterium, bD·y/[a(1 − q) + b(q − y) + bD·y], has derivative bD(a + b)/(2ab) with respect to the deuterium coverage y at y = 0. -/
theorem deuterium_removal_probability_slope_at_zero_deuterium_coverage (a b bD : ℝ) (ha : 0 < a) (hb : 0 < b) (hbD : 0 < bD)
    (hne : a * (1 - a / (a + b)) + b * (a / (a + b) - 0) + bD * 0 ≠ 0) :
    deriv (fun y ↦ bD * y / (a * (1 - a / (a + b)) + b * (a / (a + b) - y) + bD * y)) 0 = bD * (a + b) / (2 * a * b) := by
  have hder : HasDerivAt (fun y ↦ bD * y / (a * (1 - a / (a + b)) + b * (a / (a + b) - y) + bD * y)) _ 0 :=
    ((hasDerivAt_id' _).const_mul bD).fun_div (((((hasDerivAt_id' _).const_sub (a / (a + b))).const_mul b).const_add (a * (1 - a / (a + b)))).fun_add ((hasDerivAt_id' _).const_mul bD)) (by positivity)
  rw [hder.deriv]
  grind

end StickingAndAbstractionInTheHot
